import Mathlib

/-!
# Break-even cost of testing dies before bonding a two-die stack

Two dies are bonded into a stack. Each die costs c and is independently good with probability y, the yield. Assembly is lossless and costs a per stack, including an error-free final test. A stack is good only if both dies are good; bad stacks are scrapped without salvage. Optionally, each die first undergoes a perfect test costing t per die, and rejected dies are discarded.

Repeating an attempt until it succeeds takes, on average, the mean cost per attempt divided by the success probability; the same holds for counts of dies. The mean cost per good stack is therefore U₂ = (2c + a)/y² without pre-bond testing and T₂ = 2(c + t)/y + a with it. The break-even test cost is t* = c(1 − y)/y + a(1 − y²)/(2y). The theorems are algebraic identities for these expressions, with c, a, t and y positive.
-/

open Real

namespace BreakEvenCostOfTestingDies

/-- Without pre-bond testing, the mean number of bad dies scrapped per attempt is 2y(1 − y) + 2(1 − y)², from stacks with one and with two bad dies. Divided by the success probability y², it equals 2(1 − y)/y². -/
theorem bad_dies_scrapped_per_good_stack (y : ℝ) (hy : 0 < y) :
    (2 * y * (1 - y) + 2 * (1 - y) ^ 2) / y ^ 2 = 2 * (1 - y) / y ^ 2 := by
  ring

/-- Without pre-bond testing, the 2 dies delivered, the 2(1 − y)/y good dies scrapped and the 2(1 − y)/y² bad dies scrapped on average per good stack add up to the 2/y² dies bought. -/
theorem dies_delivered_and_scrapped_sum_to_dies_bought (y : ℝ) (hy : 0 < y) :
    2 + 2 * (1 - y) / y + 2 * (1 - y) / y ^ 2 = 2 / y ^ 2 := by
  field_simp
  ring

/-- The cost difference U₂ − T₂ equals the saving on dies, 2c(1 − y)/y², plus the saving on assemblies, a(1 − y²)/y², minus the cost of the tests, 2t/y. -/
theorem cost_difference_as_die_and_assembly_savings_minus_test_cost (c a t y : ℝ) (hc : 0 < c) (ha : 0 < a) (ht : 0 < t) (hy : 0 < y) :
    (2 * c + a) / y ^ 2 - (2 * (c + t) / y + a) = 2 * c * (1 - y) / y ^ 2 + a * (1 - y ^ 2) / y ^ 2 - 2 * t / y := by
  field_simp
  ring

/-- The cost difference U₂ − T₂ equals (2/y)(t* − t): the mean number of pre-bond tests per good stack times the break-even test cost minus the actual test cost. -/
theorem cost_difference_proportional_to_break_even_margin (c a t y : ℝ) (hc : 0 < c) (ha : 0 < a) (ht : 0 < t) (hy : 0 < y) :
    (2 * c + a) / y ^ 2 - (2 * (c + t) / y + a) = 2 / y * (c * (1 - y) / y + a * (1 - y ^ 2) / (2 * y) - t) := by
  field_simp
  ring

/-- The excess t − t* of the test cost over its break-even value, multiplied by the yield y, equals the quadratic (a/2)y² + (c + t)y − (c + a/2). -/
theorem yield_times_excess_test_cost_is_quadratic_in_yield (c a t y : ℝ) (hc : 0 < c) (ha : 0 < a) (ht : 0 < t) (hy : 0 < y) :
    y * (t - (c * (1 - y) / y + a * (1 - y ^ 2) / (2 * y))) = a / 2 * y ^ 2 + (c + t) * y - (c + a / 2) := by
  field_simp
  ring

end BreakEvenCostOfTestingDies
